import Mathlib

/-!
# Intermetallic growth in a tin film on copper: parabolic thickening and volume balance

A compound CuₘSnₙ grows between copper and a tin film at constant temperature. Copper crosses the compound layer by quasi-steady diffusion and reacts at once, so the layer's thickness ξ obeys dξ/dt = Oc·D·dc/(m·ξ). Here t is time, Oc the compound's volume per formula unit, m the number of copper atoms per formula unit, D the constant diffusivity, and dc the fixed copper concentration difference across the layer.

The reaction swells the film uniformly and isotropically. To first order, the stress-free strain (eigenstrain) in each direction is e0, and the relative excess volume is 3·e0. The film is isotropic and linearly elastic, with Poisson's ratio nn. It is bonded to a rigid substrate and free on top, so its in-plane strains vanish and Hooke's law gives the normal strain (1 + nn)·e0/(1 − nn). This strain and the rate equation are taken as given.
-/

open Real

namespace IntermetallicGrowthInATinFilm

/-- For positive time and positive parameters, the thickness ξ = √(2·Oc·D·dc·t/m) has the time derivative Oc·D·dc/(m·ξ), so it satisfies the rate equation of diffusion-limited growth. -/
theorem parabolic_thickness_satisfies_growth_rate_equation (t Oc D dc m : ℝ) (ht : 0 < t) (hOc : 0 < Oc) (hD : 0 < D) (hdc : 0 < dc) (hm : 0 < m) :
    deriv (fun t ↦ √(2 * Oc * D * dc * t / m)) t = Oc * D * dc / (m * √(2 * Oc * D * dc * t / m)) := by
  have hder : HasDerivAt (fun t ↦ √(2 * Oc * D * dc * t / m)) _ t :=
    (((hasDerivAt_id' _).const_mul (2 * Oc * D * dc)).div_const m).sqrt (by positivity)
  rw [hder.deriv]
  ring

/-- For e0 > 0 and nn > 0 with nn ≠ 1, the film's normal strain (1 + nn)·e0/(1 − nn) minus the relative excess volume 3·e0 equals −2(1 − 2·nn)·e0/(1 − nn). -/
theorem normal_strain_minus_relative_excess_volume (e0 nn : ℝ) (he0 : 0 < e0) (hnn : 0 < nn) (hne : 1 - nn ≠ 0) :
    (1 + nn) * e0 / (1 - nn) - 3 * e0 = (-2) * (1 - 2 * nn) * e0 / (1 - nn) := by
  field_simp
  ring

end IntermetallicGrowthInATinFilm
